import Mathlib

/-!
# Gap and mixing region at an ionic–covalent avoided crossing

In a two-state model of an alkali halide MX, x is the internuclear distance. The covalent diabatic energy is zero. The ionic one, for point ions, is D = A − K/x, where A is the ionization energy of M minus the electron affinity of X, and K = e²/(4πε₀). The diabatic curves cross at x = K/A. With a real coupling U between the states, the squared gap between the adiabatic levels is G² = D² + 4U².

W is the coupling at the crossing. Three couplings are considered: linear, U = W + s(x − K/A), with slope s = dU/dx; constant, U = W; and U = Wu, where u = (K/A)/x is the crossing distance divided by the distance. For constant coupling, the mixing region is defined by |D| ≤ 2W. A, K, W, s and u are positive.
-/

open Real

namespace GapAndMixingRegionAtAn

/-- For the linear coupling U = W + s(x − K/A), the derivative of the squared gap with respect to the distance x equals 8Ws at the diabatic crossing x = K/A. -/
theorem squared_gap_slope_at_diabatic_crossing (A K W s : ℝ) (hA : 0 < A) (hK : 0 < K) (hW : 0 < W) (hs : 0 < s) :
    deriv (fun x ↦ (A - K / x) ^ 2 + 4 * (W + s * (x - K / A)) ^ 2) (K / A) = 8 * W * s := by
  have hder : HasDerivAt (fun x ↦ (A - K / x) ^ 2 + 4 * (W + s * (x - K / A)) ^ 2) _ (K / A) :=
    ((((hasDerivAt_const _ K).fun_div (hasDerivAt_id' _) (by positivity)).const_sub A).fun_pow 2).fun_add ((((((hasDerivAt_id' _).sub_const (K / A)).const_mul s).const_add W).fun_pow 2).const_mul 4)
  rw [hder.deriv]
  grind

/-- For A ≠ 2W, the difference K/(A − 2W) − K/(A + 2W) equals 4KW/(A² − 4W²). For constant coupling with 2W < A, this is the distance between the two ends of the mixing region. -/
theorem mixing_region_width (A K W : ℝ) (hA : 0 < A) (hK : 0 < K) (hW : 0 < W) (hne : A - 2 * W ≠ 0)
    (hne1 : A ^ 2 - 4 * W ^ 2 ≠ 0) :
    K / (A - 2 * W) - K / (A + 2 * W) = 4 * K * W / (A ^ 2 - 4 * W ^ 2) := by
  grind

/-- For the coupling U = Wu, the squared gap A²(1 − u)² + 4W²u² equals (A² + 4W²)(u − u₀)² plus the constant 4W²A²/(A² + 4W²), where u₀ = A²/(A² + 4W²). -/
theorem squared_gap_completed_square_for_inverse_distance_coupling (A W u : ℝ) (hA : 0 < A) (hW : 0 < W) (hu : 0 < u) :
    A ^ 2 * (1 - u) ^ 2 + 4 * W ^ 2 * u ^ 2 = (A ^ 2 + 4 * W ^ 2) * (u - A ^ 2 / (A ^ 2 + 4 * W ^ 2)) ^ 2 + 4 * W ^ 2 * A ^ 2 / (A ^ 2 + 4 * W ^ 2) := by
  field_simp
  ring

end GapAndMixingRegionAtAn
